import Mathlib

/-!
# Bevel etched beneath a fast-etching film

A layer etching isotropically at constant speed vs lies beneath a film etching at constant speed vf > vs, masked for x ≥ 0. The receding film uncovers the layer, producing a bevel inclined at angle p to the wafer plane, with sin p = vs/vf. Here x is horizontal distance from the mask edge, z is depth below the layer's upper face, and xi is the position of a Huygens source on that face. For negligible film thickness, the bevel at time y satisfies x sin p + z cos p = vs·y. An isotropically etching film of thickness b uncovers xi > 0 at time √(xi² + b²)/vf. The symbol v means vs in the theorems containing p, and vf in the theorem containing b.
-/

open Real

namespace BevelEtchedBeneathAFastEtching

/-- The distance r = √((x − xi)² + z²) from the source at (xi, 0) to a fixed point (x, z) of the layer has derivative −(x − xi)/r with respect to the source position xi. -/
theorem source_distance_deriv_wrt_source_position (x z xi : ℝ) (hx : 0 < x) (hz : 0 < z) (hxi : 0 < xi) (hne : √((x - xi) ^ 2 + z ^ 2) ≠ 0) :
    deriv (fun xi ↦ √((x - xi) ^ 2 + z ^ 2)) xi = (-(x - xi)) / √((x - xi) ^ 2 + z ^ 2) := by
  have hder : HasDerivAt (fun xi ↦ √((x - xi) ^ 2 + z ^ 2)) _ xi :=
    ((((hasDerivAt_id' _).const_sub x).fun_pow 2).add_const (z ^ 2)).sqrt (by positivity)
  rw [hder.deriv]
  ring

/-- At fixed x, the bevel depth (v·y − x sin p)/cos p has derivative v/cos p with respect to the time y, where v is the etch speed of the layer. -/
theorem bevel_descent_speed_at_fixed_position (x v y p : ℝ) (hx : 0 < x) (hv : 0 < v) (hy : 0 < y) (hp : 0 < p) (hne : cos p ≠ 0) :
    deriv (fun y ↦ (v * y - x * sin p) / cos p) y = v / cos p := by
  have hder : HasDerivAt (fun y ↦ (v * y - x * sin p) / cos p) _ y :=
    (((hasDerivAt_id' _).const_mul v).sub_const (x * sin p)).div_const (cos p)
  rw [hder.deriv]
  ring

/-- With v the etch speed of the layer, the time (x sin p)/v + z/v to reach (x, z) along the film and then straight down, minus the bevel's arrival time (x sin p + z cos p)/v, equals z(1 − cos p)/v. -/
theorem straight_down_route_delay (x z v p : ℝ) (hx : 0 < x) (hz : 0 < z) (hv : 0 < v) (hp : 0 < p) :
    x * sin p / v + z / v - (x * sin p + z * cos p) / v = z * (1 - cos p) / v := by
  ring

/-- For a film of thickness b and etch speed v, the uncovering time √(xi² + b²)/v of a source under the mask has derivative xi/(v·√(xi² + b²)) with respect to the source position xi. -/
theorem uncovering_time_deriv_for_finite_film_thickness (xi v b : ℝ) (hxi : 0 < xi) (hv : 0 < v) (hb : 0 < b) :
    deriv (fun xi ↦ √(xi ^ 2 + b ^ 2) / v) xi = xi / (v * √(xi ^ 2 + b ^ 2)) := by
  have hder : HasDerivAt (fun xi ↦ √(xi ^ 2 + b ^ 2) / v) _ xi :=
    ((((hasDerivAt_id' _).fun_pow 2).add_const (b ^ 2)).sqrt (by positivity)).div_const v
  rw [hder.deriv]
  ring

end BevelEtchedBeneathAFastEtching
